import Mathlib

/-!
# Symmetry and a special value of the semiconductor space-charge function

A semiconductor fills the half-space x > 0 in thermal equilibrium. Its carriers obey Boltzmann statistics, the bands shift rigidly with the electrostatic potential φ, the net ionised dopant density and the permittivity are uniform, and the bulk is neutral and field-free, with φ = 0 there.

The symbol u is (E_F − E_i)/(k_B T) in the bulk, where E_F is the Fermi level and E_i the intrinsic level. The symbol v is the reduced potential qφ/(k_B T), with q the elementary charge. One integration of the Poisson–Boltzmann equation gives G = (L_D²/2)(dv/dx)² = cosh(u + v)/cosh u − v tanh u − 1, where L_D is the Debye length that counts both carrier types. At v = −2u the local electron density equals the bulk hole density.
-/

open Real

namespace SymmetryAndASpecialValueOf

/-- The space-charge function G keeps its value when the bulk parameter u and the reduced potential v both change sign. -/
theorem space_charge_function_invariant_under_joint_sign_change (u v G : ℝ) (eG : G = cosh (u + v) / cosh u - v * tanh u - 1) :
    cosh ((-u) - v) / cosh (-u) + v * tanh (-u) - 1 = G := by
  subst eG
  simp only [Real.sinh_eq, Real.cosh_eq, Real.tanh_eq_sinh_div_cosh]
  field_simp
  ring

/-- At the reduced potential v = −2u, the space-charge function G equals 2u tanh u. -/
theorem space_charge_function_at_potential_neg_two_u (u : ℝ) :
    cosh (u + (-2) * u) / cosh u - (-2) * u * tanh u - 1 = 2 * u * tanh u := by
  simp only [Real.sinh_eq, Real.cosh_eq, Real.tanh_eq_sinh_div_cosh]
  field_simp
  ring

end SymmetryAndASpecialValueOf
